import Mathlib

/-!
# Ion migration in the acid zone of a salt film between biased electrodes

An anode injects H⁺ into an electrically neutral, unbuffered liquid film that starts with a uniform inert salt. Ions migrate in one dimension, without flow or diffusion. kH, kp and km are the constant positive mobilities (drift speed per unit field) of H⁺, the salt cation and the salt anion. Concentrations are magnitudes of charge per volume. Each salt ion starts at c0. In the acid zone, H⁺ has concentration cH, the salt cation cNa and, by neutrality, the anion cH + cNa. The expression assumed for cNa comes from the Kohlrausch relation: the sum of concentration over mobility keeps its initial value. The coefficient asym, also written a, is (1 + km/kH)(1 − kp/kH). The variable y = kH·cH/σ₀ is the proton conductivity divided by the initial conductivity σ₀ = (kp + km)·c0.
-/

open Real

namespace IonMigrationInTheAcidZone

/-- If the salt cation concentration is cNa = c0 − cH·(kp/kH)·(kH + km)/(kp + km), the sum of concentration over mobility for the three ions of the acid zone equals its initial value c0/kp + c0/km. -/
theorem cation_concentration_satisfies_kohlrausch_relation (kH kp km cH c0 cNa : ℝ) (hkH : 0 < kH) (hkp : 0 < kp) (hkm : 0 < km) (hcH : 0 < cH)
    (hc0 : 0 < c0) (ecNa : cNa = c0 - cH * (kp / kH) * (kH + km) / (kp + km)) :
    cH / kH + cNa / kp + (cH + cNa) / km = c0 / kp + c0 / km := by
  subst ecNa
  field_simp
  ring

/-- With cNa = c0 − cH·(kp/kH)·(kH + km)/(kp + km), the conductivity of the acid zone, the sum of mobility times concentration, equals the initial conductivity (kp + km)·c0 plus asym·kH·cH. -/
theorem acid_zone_conductivity_linear_in_proton_concentration (kH kp km cH c0 asym cNa : ℝ) (hkH : 0 < kH) (hkp : 0 < kp) (hkm : 0 < km) (hcH : 0 < cH)
    (hc0 : 0 < c0) (easym : asym = (1 + km / kH) * (1 - kp / kH))
    (ecNa : cNa = c0 - cH * (kp / kH) * (kH + km) / (kp + km)) :
    kH * cH + kp * cNa + km * (cH + cNa) = (kp + km) * c0 + asym * kH * cH := by
  subst ecNa easym
  field_simp
  ring

/-- For positive a and y, the fraction y/(1 + a·y) of the current carried by protons has derivative 1/(1 + a·y)² with respect to y. -/
theorem derivative_of_proton_current_fraction (a y : ℝ) (ha : 0 < a) (hy : 0 < y) :
    deriv (fun y ↦ y / (1 + a * y)) y = 1 / (1 + a * y) ^ 2 := by
  have hder : HasDerivAt (fun y ↦ y / (1 + a * y)) _ y :=
    (hasDerivAt_id' _).fun_div (((hasDerivAt_id' _).const_mul a).const_add 1) (by positivity)
  rw [hder.deriv]
  ring

/-- For the proton current fraction δ = kH/(kH + km) of a blocking anode, one that releases no salt ions, the expression 1 − asym·δ for the field at the anode relative to that in the untouched salt equals kp/kH. -/
theorem blocking_anode_field_ratio_eq_mobility_ratio (kH kp km asym : ℝ) (hkH : 0 < kH) (hkp : 0 < kp) (hkm : 0 < km)
    (easym : asym = (1 + km / kH) * (1 - kp / kH)) :
    1 - asym * kH / (kH + km) = kp / kH := by
  subst easym
  field_simp
  ring

end IonMigrationInTheAcidZone
